import Mathlib

/-!
# Phase and area-error sensitivity of holonomic gates in a trion Λ system

A quantum dot is modelled as a Λ system: spin qubit states |0⟩, |1⟩ and a trion |e⟩, driven resonantly by two phase-locked fields with a common envelope (rotating-wave approximation, no decay or dephasing). A holonomic gate pulse has area π(1+er), where er is the relative area error, and wv = 1+cos(π·er). The fields' amplitude ratio sets the mixing angle θ, and sv = sin²(θ/2).

Two pulses share er and θ; the fields' relative phase is zero in the first and pv in the second. Starting from |0⟩, they leave in |1⟩ the population f = GS·(pS²+qS²+2·pS·qS·cos(pv)), with GS = sv·(1−sv)·wv², pS = 1−wv·(1−sv) and qS = 3−wv−wv·sv.

One pulse's fidelity, averaged uniformly over the Bloch sphere, is F = (1+cos(π·er)+cos²(π·er))/3. The expressions for f and F are taken as given.
-/

open Real

namespace PhaseAndAreaErrorSensitivityOf

/-- For positive wv, sv and pv, the derivative of the two-pulse population f with respect to the phase pv, at fixed sv and wv, is −2·GS·pS·qS·sin(pv). -/
theorem pair_population_deriv_phase (wv pv sv GS pS qS : ℝ) (hwv : 0 < wv) (hpv : 0 < pv) (hsv : 0 < sv)
    (eGS : GS = sv * (1 - sv) * wv ^ 2) (epS : pS = 1 - wv * (1 - sv))
    (eqS : qS = 3 - wv - wv * sv) :
    deriv (fun pv ↦ sv * (1 - sv) * wv ^ 2 * ((1 - wv * (1 - sv)) ^ 2 + (3 - wv - wv * sv) ^ 2 + 2 * (1 - wv * (1 - sv)) * (3 - wv - wv * sv) * cos pv)) pv = (-2) * GS * pS * qS * sin pv := by
  subst eqS epS eGS
  have hder : HasDerivAt (fun pv ↦ sv * (1 - sv) * wv ^ 2 * ((1 - wv * (1 - sv)) ^ 2 + (3 - wv - wv * sv) ^ 2 + 2 * (1 - wv * (1 - sv)) * (3 - wv - wv * sv) * cos pv)) _ pv :=
    (((hasDerivAt_id' _).cos.const_mul (2 * (1 - wv * (1 - sv)) * (3 - wv - wv * sv))).const_add ((1 - wv * (1 - sv)) ^ 2 + (3 - wv - wv * sv) ^ 2)).const_mul (sv * (1 - sv) * wv ^ 2)
  rw [hder.deriv]
  ring

/-- At sv = 1/2 and wv = 2, that is θ = π/2 and no area error, the expression for the two-pulse population f is zero for every positive phase pv. -/
theorem pair_population_vanishes_at_equal_amplitudes_and_exact_area (pv : ℝ) (hpv : 0 < pv) :
    1 / 2 * (1 - 1 / 2) * 2 ^ 2 * ((1 - 2 * (1 - 1 / 2)) ^ 2 + (3 - 2 - 2 * (1 / 2)) ^ 2 + 2 * (1 - 2 * (1 - 1 / 2)) * (3 - 2 - 2 * (1 / 2)) * cos pv) = 0 := by
  ring

/-- The derivative of the mean fidelity F with respect to the relative area error er is −(π/3)·(1+2·cos(π·er))·sin(π·er). -/
theorem mean_fidelity_deriv_area_error (er : ℝ) :
    deriv (fun er ↦ (1 + cos (π * er) + (cos (π * er)) ^ 2) / 3) er = (-π) / 3 * (1 + 2 * cos (π * er)) * sin (π * er) := by
  have hder : HasDerivAt (fun er ↦ (1 + cos (π * er) + (cos (π * er)) ^ 2) / 3) _ er :=
    ((((hasDerivAt_id' _).const_mul π).cos.const_add 1).fun_add (((hasDerivAt_id' _).const_mul π).cos.fun_pow 2)).div_const 3
  rw [hder.deriv]
  ring

end PhaseAndAreaErrorSensitivityOf
